import Mathlib

/-!
# Selective epitaxy from silane: a linear gas profile and the loading law

Silicon grows from dilute silane in the windows of a finely patterned inert mask. Molecules collide with the carrier gas at the speed-independent frequency nu and then follow the Maxwell distribution M. At height z their steady distribution F obeys u ∂F/∂z = −nu (F − C M), where u is the upward velocity component and C the concentration. The trial profile is C = c + g z, with intercept c and slope g = dC/dz.

The loading law for the growth rate in the windows, G = (k C₀/N)/(1 + sf·B), is taken as given. Here sf is the open fraction of the wafer, B = k/h the ratio of the first-order surface reaction constant k to the mass-transfer coefficient h, C₀ the fixed concentration at the gas layer's outer edge, and N the solid's atomic density. All variables in the theorems are positive.
-/

open Real

namespace SelectiveEpitaxyFromSilaneALinear

/-- For an upward velocity u and the linear concentration profile C = c + g z, the trial function F/M = C − u g/nu satisfies u ∂(F/M)/∂z = −nu (F/M − C). -/
theorem linear_profile_satisfies_kinetic_equation (u z nu c g : ℝ) (hu : 0 < u) (hz : 0 < z) (hnu : 0 < nu) (hc : 0 < c) (hg : 0 < g) :
    u * deriv (fun z ↦ c + g * z - u * g / nu) z = (-nu) * (c + g * z - u * g / nu - (c + g * z)) := by
  have hder : HasDerivAt (fun z ↦ c + g * z - u * g / nu) _ z :=
    (((hasDerivAt_id' _).const_mul g).const_add c).sub_const (u * g / nu)
  rw [hder.deriv]
  field_simp
  ring

/-- The growth rate in units of k C₀/N is 1/(1 + sf·B). At fixed B, the open fraction sf times the derivative of the logarithm of this rate with respect to sf equals −sf·B/(1 + sf·B). -/
theorem log_sensitivity_of_growth_rate_to_open_fraction (B sf : ℝ) (hB : 0 < B) (hsf : 0 < sf) :
    sf * deriv (fun sf ↦ log (1 / (1 + sf * B))) sf = (-sf) * B / (1 + sf * B) := by
  have hder : HasDerivAt (fun sf ↦ log (1 / (1 + sf * B))) _ sf :=
    ((hasDerivAt_const _ 1).fun_div (((hasDerivAt_id' _).mul_const B).const_add 1) (by positivity)).log (by positivity)
  rw [hder.deriv]
  field_simp
  ring

/-- The ratio R = (1 + B)/(1 + sf·B) of the growth rate on a patterned wafer to that on a fully open wafer has, at fixed open fraction sf, the derivative dR/dB = (1 − sf)/(1 + sf·B)². -/
theorem derivative_of_patterned_to_open_rate_ratio (B sf : ℝ) (hB : 0 < B) (hsf : 0 < sf) :
    deriv (fun B ↦ (1 + B) / (1 + sf * B)) B = (1 - sf) / (1 + sf * B) ^ 2 := by
  have hder : HasDerivAt (fun B ↦ (1 + B) / (1 + sf * B)) _ B :=
    ((hasDerivAt_id' _).const_add 1).fun_div (((hasDerivAt_id' _).const_mul sf).const_add 1) (by positivity)
  rw [hder.deriv]
  ring

end SelectiveEpitaxyFromSilaneALinear
